import Mathlib

/-!
# Onsager–Machlup action of the Ornstein–Uhlenbeck process: midpoint form and endpoint of the extremal path

An Ornstein–Uhlenbeck process X(s) obeys dX/ds = −g·X + ξ(s), where g > 0 is the relaxation rate and ξ is zero-mean Gaussian white noise with ⟨ξ(s)ξ(s′)⟩ = 2D·δ(s − s′); D is the diffusion constant. Time is cut into steps of length ep, with the drift evaluated at each step's start. For one step, dl = Xₙ₊₁ − Xₙ is the increment and xm = (Xₙ + Xₙ₊₁)/2 the midpoint value, so Xₙ = xm − dl/2. The step contributes (dl + g·ep·Xₙ)²/(4·D·ep) to the discretized action, whose negative is the exponent of the path weight.

The continuum Onsager–Machlup action ∫(dX/ds + g·X)²/(4D) ds has extremal paths X(s) = A·exp(g·s) + B·exp(−g·s). Here y is the initial value X(0), and x is the prescribed value at the final time t. The theorems take all their variables to be positive.
-/

open Real

namespace OnsagerMachlupActionOfTheOrnstein

/-- For a positive increment dl and midpoint value xm, the action of one step with the drift taken at its start, xm − dl/2, equals the same expression with the drift taken at xm, plus the three terms −g·dl²/(4D), −g²·ep·xm·dl/(4D) and g²·ep·dl²/(16D). -/
theorem step_action_in_midpoint_form (g D ep dl xm : ℝ) (hg : 0 < g) (hD : 0 < D) (hep : 0 < ep) (hdl : 0 < dl) (hxm : 0 < xm) :
    (dl + g * ep * (xm - dl / 2)) ^ 2 / (4 * D * ep) = (dl + g * ep * xm) ^ 2 / (4 * D * ep) - g * dl ^ 2 / (4 * D) - g ^ 2 * ep * xm * dl / (4 * D) + g ^ 2 * ep * dl ^ 2 / (16 * D) := by
  field_simp
  ring

/-- For positive endpoint values y and x, the path A·exp(g·s) + B·exp(−g·s) with A = (x − y·exp(−g·t))/(exp(g·t) − exp(−g·t)) and B = y − A takes the value x at s = t. The denominator of A is assumed nonzero. -/
theorem extremal_path_reaches_final_value (x y g t : ℝ) (hx : 0 < x) (hy : 0 < y) (hg : 0 < g) (ht : 0 < t)
    (hne : exp (g * t) - exp ((-g) * t) ≠ 0) :
    (x - y * exp ((-g) * t)) / (exp (g * t) - exp ((-g) * t)) * exp (g * t) + (y - (x - y * exp ((-g) * t)) / (exp (g * t) - exp ((-g) * t))) * exp ((-g) * t) = x := by
  grind

end OnsagerMachlupActionOfTheOrnstein
